import Mathlib

/-!
# Coupling-constant scaling of the exchange-correlation kernel of the uniform electron gas

A uniform, spin-unpolarized electron gas, in effective atomic units, has its Coulomb repulsion multiplied by lam > 0. Here r is the density parameter rₛ, q the wave number and u a positive frequency variable. The scaled arguments are (lam·r, q/lam, u/lam²). The Coulomb transform is 2π/q in two dimensions and 4π/q² in three.

The remaining symbols refer to two dimensions. chis, flam and fxtrial are trial expressions, not derived ones, for the noninteracting density response, the exchange-correlation kernel at strength lam and the full-strength exchange kernel. chilam stands for the response at strength lam. kf = √2/r is the Fermi wave number, and kf²/(2π) the density. For the assumed correlation energy per electron −A/(1+B·r), with positive constants A and B, the compressibility sum rule gives the static long-wavelength correlation kernel −(πA/(4B²))·z³(1+3z)/(1+z)³, where z = B·lam·r.
-/

open Real

namespace CouplingConstantScalingOfTheExchange

/-- Let chilam be the solution of the two-dimensional Dyson equation at full strength for the trial response and trial kernel at the scaled arguments, with the responses and their inverses nonzero. Then 1/chis − 1/chilam − lam·2π/q, with chis at the original arguments, equals flam, the trial kernel at the scaled arguments. -/
theorem dyson_inversion_recovers_scaled_trial_kernel_2d (lam r q u chilam chis flam : ℝ) (hlam : 0 < lam) (hr : 0 < r) (hq : 0 < q) (hu : 0 < u)
    (hne : 1 / ((-1) / (π * (1 + (q / lam) ^ 2 * (lam * r) ^ 2 + u / lam ^ 2 * (lam * r) ^ 2))) - 2 * π / (q / lam) - (-(lam * r)) / (7 + q / lam * (lam * r) + u / lam ^ 2 + (lam * r) ^ 2) ≠ 0)
    (hne1 : (-1) / (π * (1 + (q / lam) ^ 2 * (lam * r) ^ 2 + u / lam ^ 2 * (lam * r) ^ 2)) ≠ 0)
    (hne2 : chis ≠ 0) (hne3 : chilam ≠ 0)
    (echilam : chilam = 1 / (1 / ((-1) / (π * (1 + (q / lam) ^ 2 * (lam * r) ^ 2 + u / lam ^ 2 * (lam * r) ^ 2))) - 2 * π / (q / lam) - (-(lam * r)) / (7 + q / lam * (lam * r) + u / lam ^ 2 + (lam * r) ^ 2)))
    (echis : chis = (-1) / (π * (1 + q ^ 2 * r ^ 2 + u * r ^ 2)))
    (eflam : flam = (-(lam * r)) / (7 + q / lam * (lam * r) + u / lam ^ 2 + (lam * r) ^ 2)) :
    1 / chis - 1 / chilam - lam * 2 * π / q = flam := by
  subst eflam echis echilam
  field_simp
  ring

/-- In three dimensions, lam times the Coulomb transform 4π/q² equals the transform at wave number q/lam divided by lam. -/
theorem coulomb_transform_scaling_3d (lam q : ℝ) (hlam : 0 < lam) (hq : 0 < q) :
    lam * 4 * π / q ^ 2 = 4 * π / (q / lam) ^ 2 / lam := by
  field_simp

/-- The trial exchange kernel fxtrial = −r/(1 + (q·r/√2)² + u·r²/2), evaluated at the scaled arguments, equals lam times its value at the original arguments. -/
theorem trial_exchange_kernel_linear_in_coupling_2d (lam r q u fxtrial : ℝ) (hlam : 0 < lam) (hr : 0 < r) (hq : 0 < q) (hu : 0 < u)
    (efxtrial : fxtrial = (-r) / (1 + (q * r / √2) ^ 2 + u * r ^ 2 / 2)) :
    (-(lam * r)) / (1 + (q / lam * (lam * r) / √2) ^ 2 + u / lam ^ 2 * (lam * r) ^ 2 / 2) = lam * fxtrial := by
  subst efxtrial
  field_simp

/-- The factors of the two-dimensional exchange energy per area multiply to −2kf³/(3π²). They are taken as given: −2π/(2π)⁴ from the Coulomb transform and the two momentum measures, 4π·kf from the angular integration over the momentum transfer p (2π) together with the substitution p = 2kf·y (2kf), 2kf² from the overlap area of two Fermi discs, and 2/3 for the integral of arccos y − y√(1−y²) from 0 to 1. -/
theorem exchange_energy_per_area_factors_2d (kf : ℝ) (hkf : 0 < kf) :
    (-2) * π / (2 * π) ^ 4 * 4 * π * kf * 2 * kf ^ 2 * (2 / 3) = (-2) * kf ^ 3 / (3 * π ^ 2) := by
  field_simp
  ring

/-- With kf = √2/r, the exchange energy per area −2kf³/(3π²) divided by the density kf²/(2π) equals −4√2/(3πr). -/
theorem exchange_energy_per_electron_2d (r : ℝ) (hr : 0 < r) :
    (-2) * (√2 / r) ^ 3 / (3 * π ^ 2) / ((√2 / r) ^ 2 / (2 * π)) = (-4) * √2 / (3 * π * r) := by
  field_simp
  ring

/-- For z > 0, the factor z³(1+3z)/(1+z)³ of the model correlation kernel equals 3z − 8 + 15/(1+z) − 9/(1+z)² + 2/(1+z)³. -/
theorem model_correlation_kernel_partial_fractions (z : ℝ) (hz : 0 < z) :
    z ^ 3 * (1 + 3 * z) / (1 + z) ^ 3 = 3 * z - 8 + 15 / (1 + z) - 9 / (1 + z) ^ 2 + 2 / (1 + z) ^ 3 := by
  field_simp
  ring

end CouplingConstantScalingOfTheExchange
